import Mathlib

/-!
# A radial cycle for three strictly correlated electrons

Three strictly correlated electrons share a spherical density, as in a model lithium atom: the radius of one fixes the radii of the other two. A radius is labelled by the number of electrons ν that the density encloses within it, so the three shells are 0 < ν < 1, 1 < ν < 2 and 2 < ν < 3. The map σ from one electron's label to the next is chosen to be 2 − ν on the inner shell, 4 − ν on the middle shell and ν − 2 on the outer shell. In the theorems, nu is the enclosed electron number at the radius of the innermost electron. It lies between 0 and 1 in this setting, though the theorems assume only nu > 0. They are the algebraic identities obtained by composing the branch formulas of σ.
-/

open Real

namespace ARadialCycleForThreeStrictly

/-- Applying the middle-shell branch of σ to the second electron's label 2 − nu gives 2 + nu, the label of the third electron. -/
theorem inner_then_middle_branch_gives_two_add_nu (nu : ℝ) (hnu : 0 < nu) :
    4 - (2 - nu) = 2 + nu := by
  ring

/-- Applying the inner, middle and outer branches of σ in turn to the label nu gives back nu. -/
theorem three_branches_return_to_starting_label (nu : ℝ) (hnu : 0 < nu) :
    4 - (2 - nu) - 2 = nu := by
  ring

end ARadialCycleForThreeStrictly
